import Mathlib

/-!
# Clock period jitter from a sinusoidal supply disturbance

Clock edges launched with period tt cross a buffer chain of nominal delay dd. The shared supply carries a sinusoidal disturbance of amplitude A and frequency ff. Each stage's rate is assumed proportional to 1 + ss·v, where v is the instantaneous disturbance and ss the sensitivity per volt; a constant offset z thus gives the path delay dd/(1 + ss·z). The expansion parameter is ee = ss·A, assumed below 1.

To first order in ee, the peak period jitter is J = (2·ss·A/π)·|sin(π·ff·dd)·sin(π·ff·tt)/ff|. The remainder R, the exact period error minus its first-order value, obeys |R| ≤ (ee/(1 − ee))·J + ee·(J + |R|). Solving for |R| gives |R| ≤ η·J with η = (ee/(1 − ee) + ee)/(1 − ee). These jitter formulas are taken as given; the theorems verify individual algebra and calculus steps.
-/

open Real

namespace ClockPeriodJitterFromASinusoidal

/-- Minus the derivative of the static path delay dd/(1 + ss·z) with respect to the supply offset z at z = 0, divided by the nominal delay dd, equals the sensitivity ss. -/
theorem sensitivity_eq_neg_fractional_delay_slope (ss dd : ℝ) (hss : 0 < ss) (hdd : 0 < dd) (hne : 1 + ss * 0 ≠ 0) :
    (-deriv (fun z ↦ dd / (1 + ss * z)) 0) / dd = ss := by
  have hder : HasDerivAt (fun z ↦ dd / (1 + ss * z)) _ 0 :=
    (hasDerivAt_const _ dd).fun_div (((hasDerivAt_id' _).const_mul ss).const_add 1) (by positivity)
  rw [hder.deriv]
  field_simp
  ring

/-- For positive ee ≠ 1, the coefficient η = (ee/(1 − ee) + ee)/(1 − ee) in the bound on the remainder of the period error equals 1/(1 − ee)² − 1. -/
theorem remainder_bound_coefficient_closed_form (ee : ℝ) (hee : 0 < ee) (hne : 1 - ee ≠ 0) (hne1 : (1 - ee) ^ 2 ≠ 0) :
    (ee / (1 - ee) + ee) / (1 - ee) = 1 / (1 - ee) ^ 2 - 1 := by
  field_simp
  ring

/-- Let g = sin(π·ff·dd)·sin(π·ff·tt)/ff be the signed frequency-dependent factor of the first-order peak period jitter. Where neither sine vanishes, its logarithmic derivative with respect to frequency, ff·(dg/dff)/g, equals π·ff·dd·cot(π·ff·dd) + π·ff·tt·cot(π·ff·tt) − 1. -/
theorem jitter_frequency_factor_log_derivative (ff dd tt : ℝ) (hff : 0 < ff) (hdd : 0 < dd) (htt : 0 < tt)
    (hne : sin (π * ff * dd) * sin (π * ff * tt) / ff ≠ 0) (hne1 : sin (π * ff * dd) ≠ 0)
    (hne2 : sin (π * ff * tt) ≠ 0) :
    ff * deriv (fun ff ↦ sin (π * ff * dd) * sin (π * ff * tt) / ff) ff / (sin (π * ff * dd) * sin (π * ff * tt) / ff) = π * ff * dd * cos (π * ff * dd) / sin (π * ff * dd) + π * ff * tt * cos (π * ff * tt) / sin (π * ff * tt) - 1 := by
  have hder : HasDerivAt (fun ff ↦ sin (π * ff * dd) * sin (π * ff * tt) / ff) _ ff :=
    ((((hasDerivAt_id' _).const_mul π).mul_const dd).sin.fun_mul (((hasDerivAt_id' _).const_mul π).mul_const tt).sin).fun_div (hasDerivAt_id' _) (by positivity)
  rw [hder.deriv]
  grind

end ClockPeriodJitterFromASinusoidal
